import Mathlib

/-!
# Stationary composition in the pair agglomeration model of Sb–Se glasses

An Sb–Se glass with antimony atomic fraction x grows by random pairing of atoms. Se forms r bonds and Sb forms r′. A pair's probability is proportional to the two atomic fractions, the number of bonding-site choices and the bond's Boltzmann factor at temperature T. Se–Se, Se–Sb and Sb–Sb pairs then have weights (1 − x)², 2ux(1 − x) and vx², with sum Z. Here u = (r′/r) exp(−Δ/kT) and v = (r′/r)² exp(−Δ′/kT), where k is Boltzmann's constant and Δ and Δ′ are the Se–Sb and Sb–Sb bond energies minus that of Se–Se. The Sb fraction in new pairs is p = [ux(1 − x) + vx²]/Z. The model places the glass transition where the composition is stationary, p = x. For 0 < x < 1 this requires u − 1 = (2u − 1 − v)x. Excluding Sb–Sb bonds sets v = 0.
-/

open Real

namespace StationaryCompositionInThePairAgglomeration

/-- For positive x, u and v and nonzero total weight Z, the Sb fraction in new pairs differs from the overall Sb fraction by p − x = x(1 − x)[u − 1 − (2u − 1 − v)x]/Z. -/
theorem sb_fraction_in_new_pairs_minus_overall_fraction (x u v : ℝ) (hx : 0 < x) (hu : 0 < u) (hv : 0 < v)
    (hne : (1 - x) ^ 2 + 2 * u * x * (1 - x) + v * x ^ 2 ≠ 0) :
    (u * x * (1 - x) + v * x ^ 2) / ((1 - x) ^ 2 + 2 * u * x * (1 - x) + v * x ^ 2) - x = x * (1 - x) * (u - 1 - (2 * u - 1 - v) * x) / ((1 - x) ^ 2 + 2 * u * x * (1 - x) + v * x ^ 2) := by
  grind

/-- For x > 0 and x ≠ 1/2, the value u = (1 − x)/(1 − 2x) satisfies u − 1 − (2u − 1)x = 0, the stationarity condition without Sb–Sb bonds. -/
theorem ratio_satisfies_stationarity_without_sb_sb_bonds (x : ℝ) (hx : 0 < x) (hne : 1 - 2 * x ≠ 0) :
    (1 - x) / (1 - 2 * x) - 1 - (2 * ((1 - x) / (1 - 2 * x)) - 1) * x = 0 := by
  grind

end StationaryCompositionInThePairAgglomeration
